import Mathlib

/-!
# Motion of a marked hole in a space-charge-limited film photodiode

Light creates electron–hole pairs uniformly in an undoped semiconductor film between blocking contacts. In the steady state, holes drift through an active layer of thickness L; the electrons' space charge is neglected. Behind the layer's inner edge the field is zero, and no holes enter from there. A sheet of trapped holes at this edge produces the edge field b.

A marked hole starts at the edge at time 0 and reaches the collector at the end of its lifetime τ. At time t its distance from the edge is xt, and the charge per area behind it, sheet included, is Qt. The hole mobility is m, the permittivity ep, the elementary charge q0, and the pair generation rate per volume g; w = √(m·q0·g/ep). The number th is w·τ, and BB is the factor in the voltage V = w·L²·BB/(2·m) across the layer.
-/

open Real

namespace MotionOfAMarkedHoleIn

/-- For a marked hole at distance m·b·sinh(w·t)/w from the inner edge at time t, the velocity equals the mobility times the field Qt/ep, where Qt = ep·b·cosh(w·t). -/
theorem hole_velocity_eq_mobility_mul_field (t b m ep q0 g w Qt : ℝ) (ht : 0 < t) (hb : 0 < b) (hm : 0 < m) (hep : 0 < ep)
    (hq0 : 0 < q0) (hg : 0 < g) (ew : w = √(m * q0 * g / ep))
    (eQt : Qt = ep * b * cosh (w * t)) :
    deriv (fun t ↦ m * b * sinh (√(m * q0 * g / ep) * t) / √(m * q0 * g / ep)) t = m * Qt / ep := by
  subst eQt ew
  have hder : HasDerivAt (fun t ↦ m * b * sinh (√(m * q0 * g / ep) * t) / √(m * q0 * g / ep)) _ t :=
    (((hasDerivAt_id' _).const_mul (√(m * q0 * g / ep))).sinh.const_mul (m * b)).div_const (√(m * q0 * g / ep))
  rw [hder.deriv]
  field_simp

/-- The charge per area ep·b·cosh(w·t) behind the marked hole grows in time at the rate q0·g·xt, where xt = m·b·sinh(w·t)/w. -/
theorem charge_behind_hole_growth_rate (t b m ep q0 g w xt : ℝ) (ht : 0 < t) (hb : 0 < b) (hm : 0 < m) (hep : 0 < ep)
    (hq0 : 0 < q0) (hg : 0 < g) (ew : w = √(m * q0 * g / ep))
    (ext : xt = m * b * sinh (w * t) / w) :
    deriv (fun t ↦ ep * b * cosh (√(m * q0 * g / ep) * t)) t = q0 * g * xt := by
  subst ext ew
  have hder : HasDerivAt (fun t ↦ ep * b * cosh (√(m * q0 * g / ep) * t)) _ t :=
    ((hasDerivAt_id' _).const_mul (√(m * q0 * g / ep))).cosh.const_mul (ep * b)
  rw [hder.deriv]
  grind

/-- For positive th, the voltage factor in the form (th + sinh th · cosh th)/sinh² th equals BB = coth th + th/sinh² th. -/
theorem voltage_factor_eq_coth_form (th BB : ℝ) (hth : 0 < th) (eBB : BB = 1 / tanh th + th / (sinh th) ^ 2) :
    (th + sinh th * cosh th) / (sinh th) ^ 2 = BB := by
  subst eBB
  simp only [Real.sinh_eq, Real.cosh_eq, Real.tanh_eq_sinh_div_cosh]
  field_simp
  ring

end MotionOfAMarkedHoleIn
